import Mathlib

/-!
# Average sign of two fermions in a harmonic well

Two non-interacting fermions in the same internal state are in canonical equilibrium in a d-dimensional isotropic harmonic well of angular frequency ω, at inverse temperature β. Paths and permutations are sampled by the absolute value of their path-integral weight; direct paths have sign +1, exchanged paths −1. The total weight of exchanged paths relative to direct paths is γ, which tends to tanhᵈ(βħω/2) for infinitely many time slices. The average sign is S = (1 − γ)/(1 + γ). Estimating it with relative standard error η takes M = (S⁻² − 1)/η² independent samples.

In exchange_probability_eq_half_one_sub_sign and sample_count_factor_in_exchange_ratio, g is the ratio γ. In sign_variance_eq_one_sub_mean_sq, g is instead the average sign S.
-/

open Real

namespace AverageSignOfTwoFermionsIn

/-- For an exchange-to-direct weight ratio g > 0, the probability g/(1 + g) of an exchanged configuration equals (1 − S)/2, where S = (1 − g)/(1 + g) is the average sign. -/
theorem exchange_probability_eq_half_one_sub_sign (g : ℝ) (hg : 0 < g) :
    g / (1 + g) = (1 - (1 - g) / (1 + g)) / 2 := by
  field_simp
  ring

/-- A sign that is +1 with probability (1 + g)/2 and −1 with probability (1 − g)/2 has variance 1 − g² about its mean g > 0. -/
theorem sign_variance_eq_one_sub_mean_sq (g : ℝ) (hg : 0 < g) :
    (1 + g) / 2 * (1 - g) ^ 2 + (1 - g) / 2 * ((-1) - g) ^ 2 = 1 - g ^ 2 := by
  ring

/-- For an exchange-to-direct weight ratio g > 0 with g ≠ 1 and inverse average sign S⁻¹ = (1 + g)/(1 − g), the factor S⁻² − 1 in the required number of samples equals 4g/(1 − g)². -/
theorem sample_count_factor_in_exchange_ratio (g : ℝ) (hg : 0 < g) (hne : 1 - g ≠ 0) (hne1 : (1 - g) ^ 2 ≠ 0) :
    ((1 + g) / (1 - g)) ^ 2 - 1 = 4 * g / (1 - g) ^ 2 := by
  field_simp
  ring

end AverageSignOfTwoFermionsIn
